import Mathlib

/-!
# Orbital reduction factor and spin-orbit constant of a t₂g shell, with and without the ligand terms

In an octahedral complex such as RuCl₆, the antibonding t₂g orbitals are ψ = N(d − λχ), with d a metal orbital and χ its normalised ligand partner. In the theorems, u is the mixing coefficient λ, Gs the overlap G = ⟨d|χ⟩, and Ns the squared normalisation factor N² = 1/(1 − 2λG + λ²). zA and zB are the spin-orbit constants ζ_d of the metal d orbital and ζ_p of the ligand p orbital.

Integrals between different ligands are neglected, and only one-centre spin-orbit integrals are kept. The Stevens orbital reduction factor is then k = 1 − N²λ²/2, and the molecular spin-orbit constant is ζ = N²(ζ_d + λ²ζ_p/2). Dropping χ from the matrix elements gives instead the wrong results k = N² and ζ = N²ζ_d. The theorems take these expressions as given and compare them.
-/

open Real

namespace OrbitalReductionFactorAndSpinOrbit

/-- The derivative of N², the wrong reduction factor, with respect to λ at λ = 0 is 2G. -/
theorem norm_sq_slope_at_zero_mixing (Gs : ℝ) (hGs : 0 < Gs) (hne : 1 - 2 * 0 * Gs + 0 ^ 2 ≠ 0) :
    deriv (fun u ↦ 1 / (1 - 2 * u * Gs + u ^ 2)) 0 = 2 * Gs := by
  have hder : HasDerivAt (fun u ↦ 1 / (1 - 2 * u * Gs + u ^ 2)) _ 0 :=
    (hasDerivAt_const _ 1).fun_div (((((hasDerivAt_id' _).const_mul 2).mul_const Gs).const_sub 1).fun_add ((hasDerivAt_id' _).fun_pow 2)) (by positivity)
  rw [hder.deriv]
  ring

/-- At λ = G, the wrong reduction factor N² equals 1/(1 − G²). -/
theorem norm_sq_at_mixing_equal_to_overlap (Gs : ℝ) (hGs : 0 < Gs) (hne : 1 - 2 * Gs * Gs + Gs ^ 2 ≠ 0) (hne1 : 1 - Gs ^ 2 ≠ 0) :
    1 / (1 - 2 * Gs * Gs + Gs ^ 2) = 1 / (1 - Gs ^ 2) := by
  ring

/-- At λ = 2G, the wrong reduction factor N² equals 1. -/
theorem norm_sq_eq_one_at_twice_overlap (Gs : ℝ) (hGs : 0 < Gs) (hne : 1 - 2 * (2 * Gs) * Gs + (2 * Gs) ^ 2 ≠ 0) :
    1 / (1 - 2 * (2 * Gs) * Gs + (2 * Gs) ^ 2) = 1 := by
  ring

/-- The weight N²(1 − λG)² of the metal d orbital in ψ equals 1 − N²λ²(1 − G²). -/
theorem metal_d_weight_eq (u Gs Ns : ℝ) (hu : 0 < u) (hGs : 0 < Gs) (hne : 1 - 2 * u * Gs + u ^ 2 ≠ 0)
    (eNs : Ns = 1 / (1 - 2 * u * Gs + u ^ 2)) :
    Ns * (1 - u * Gs) ^ 2 = 1 - Ns * u ^ 2 * (1 - Gs ^ 2) := by
  subst eNs
  field_simp
  ring

/-- The d weight N²(1 − λG)² and the ligand term N²λ²(1/2 − G²) add up to the reduction factor k = 1 − N²λ²/2. -/
theorem d_weight_plus_ligand_term_eq_reduction_factor (u Gs Ns : ℝ) (hu : 0 < u) (hGs : 0 < Gs) (hne : 1 - 2 * u * Gs + u ^ 2 ≠ 0)
    (eNs : Ns = 1 / (1 - 2 * u * Gs + u ^ 2)) :
    Ns * (1 - u * Gs) ^ 2 + Ns * u ^ 2 * (1 / 2 - Gs ^ 2) = 1 - Ns * u ^ 2 / 2 := by
  subst eNs
  field_simp
  ring

/-- The reduction factor k = 1 − N²λ²/2 minus the wrong value N² equals N²λ(λ − 4G)/2. -/
theorem reduction_factor_minus_norm_sq (u Gs Ns : ℝ) (hu : 0 < u) (hGs : 0 < Gs) (hne : 1 - 2 * u * Gs + u ^ 2 ≠ 0)
    (eNs : Ns = 1 / (1 - 2 * u * Gs + u ^ 2)) :
    1 - Ns * u ^ 2 / 2 - Ns = Ns * u * (u - 4 * Gs) / 2 := by
  subst eNs
  field_simp
  ring

/-- The ratio of the wrong reduction 1 − N² to the correct reduction 1 − k = N²λ²/2 is 2 − 4G/λ. -/
theorem ratio_of_wrong_to_correct_reduction (u Gs Ns : ℝ) (hu : 0 < u) (hGs : 0 < Gs) (hne : 1 - 2 * u * Gs + u ^ 2 ≠ 0)
    (hne1 : Ns * u ^ 2 / 2 ≠ 0) (eNs : Ns = 1 / (1 - 2 * u * Gs + u ^ 2)) :
    (1 - Ns) / (Ns * u ^ 2 / 2) = 2 - 4 * Gs / u := by
  subst eNs
  field_simp
  ring

/-- The wrong spin-orbit constant N²ζ_d falls short of ζ = N²(ζ_d + λ²ζ_p/2) by the fraction λ²ζ_p/(2ζ_d + λ²ζ_p), which does not depend on the overlap G. -/
theorem relative_shortfall_of_wrong_spin_orbit_constant (u zA zB Gs Ns : ℝ) (hu : 0 < u) (hzA : 0 < zA) (hzB : 0 < zB) (hGs : 0 < Gs)
    (hne : 1 - 2 * u * Gs + u ^ 2 ≠ 0) (hne1 : Ns * (zA + u ^ 2 * zB / 2) ≠ 0)
    (eNs : Ns = 1 / (1 - 2 * u * Gs + u ^ 2)) :
    1 - Ns * zA / (Ns * (zA + u ^ 2 * zB / 2)) = u ^ 2 * zB / (2 * zA + u ^ 2 * zB) := by
  subst eNs
  field_simp
  ring

end OrbitalReductionFactorAndSpinOrbit
